import Mathlib

/-!
# Spin polarization of graphene near ν = 1 with dilute skyrmions

Consider graphene's zeroth Landau level at zero temperature, without disorder, with one valley kept full by a sublattice potential. The other valley holds N electrons, N↑ with spin up and N↓ with spin down. At filling ν = 1, N equals the number of flux quanta, Nphi, and all these spins point up. Away from ν = 1, each added electron or hole is assumed to form a well-separated skyrmion or antiskyrmion with k flipped spins. An added electron has spin down, a hole removes a spin-up electron, and each flip moves one electron from up to down. The symbol n = |N − Nphi| is the number of added electrons or holes. The theorems are the algebraic steps that turn these counts into the polarization N↑ − N↓, with n, k and Nphi treated as real numbers.
-/

open Real

namespace SpinPolarizationOfGrapheneNearWith

/-- For n added electrons with k flipped spins each, the counts N↑ = Nphi − nk and N↓ = n(k + 1) give N↑ − N↓ = Nphi − (2k + 1)n. -/
theorem spin_polarization_with_added_electrons (n k Nphi : ℝ) :
    Nphi - n * k - n * (k + 1) = Nphi - (2 * k + 1) * n := by
  ring

/-- For n holes with k flipped spins each, the counts N↑ = Nphi − n(k + 1) and N↓ = nk give N↑ − N↓ = Nphi − (2k + 1)n. -/
theorem spin_polarization_with_added_holes (n k Nphi : ℝ) :
    Nphi - n * (k + 1) - n * k = Nphi - (2 * k + 1) * n := by
  ring

end SpinPolarizationOfGrapheneNearWith
